import Mathlib

/-!
# Sensitivity of the neutral-to-charged hydrogen ratio in n-type GaAs to measured concentrations

Hydrogen in n-type GaAs is present as isolated H⁺, H⁰ and H⁻. The donors stay ionised and unpaired, and free electrons and holes are neglected in the charge balance, so [H⁻] − [H⁺] equals the net donor concentration.

The total hydrogen concentration is cc, the concentration of neutral hydrogen is zz, and the net donor concentration is dd. The charged hydrogen then has the concentration cc − zz = [H⁺] + [H⁻], and ks = (cc − zz)² − dd² equals 4[H⁺][H⁻]. The ratio λ = [H⁰]/(2√([H⁺][H⁻])) becomes zz/√((cc − zz)² − dd²). The theorems give derivatives of its natural logarithm, ln λ.
-/

open Real

namespace SensitivityOfTheNeutralToCharged

/-- At fixed neutral hydrogen and net donor concentrations, the derivative of ln λ with respect to the total hydrogen concentration is minus the charged hydrogen concentration divided by ks. -/
theorem deriv_log_lambda_wrt_total_hydrogen (cc dd zz ks : ℝ) (hcc : 0 < cc) (hdd : 0 < dd) (hzz : 0 < zz)
    (hne : √((cc - zz) ^ 2 - dd ^ 2) ≠ 0) (hne1 : ks ≠ 0) (eks : ks = (cc - zz) ^ 2 - dd ^ 2) :
    deriv (fun cc ↦ log (zz / √((cc - zz) ^ 2 - dd ^ 2))) cc = (-(cc - zz)) / ks := by
  subst eks
  have hder : HasDerivAt (fun cc ↦ log (zz / √((cc - zz) ^ 2 - dd ^ 2))) _ cc :=
    ((hasDerivAt_const _ zz).fun_div (((((hasDerivAt_id' _).sub_const zz).fun_pow 2).sub_const (dd ^ 2)).sqrt (by positivity)) hne).log (by positivity)
  rw [hder.deriv]
  grind

/-- At fixed total and neutral hydrogen concentrations, the derivative of ln λ with respect to the net donor concentration is the net donor concentration divided by ks. -/
theorem deriv_log_lambda_wrt_net_donors (cc dd zz ks : ℝ) (hcc : 0 < cc) (hdd : 0 < dd) (hzz : 0 < zz)
    (hne : √((cc - zz) ^ 2 - dd ^ 2) ≠ 0) (hne1 : ks ≠ 0) (eks : ks = (cc - zz) ^ 2 - dd ^ 2) :
    deriv (fun dd ↦ log (zz / √((cc - zz) ^ 2 - dd ^ 2))) dd = dd / ks := by
  subst eks
  have hder : HasDerivAt (fun dd ↦ log (zz / √((cc - zz) ^ 2 - dd ^ 2))) _ dd :=
    ((hasDerivAt_const _ zz).fun_div ((((hasDerivAt_id' _).fun_pow 2).const_sub ((cc - zz) ^ 2)).sqrt (by positivity)) hne).log (by positivity)
  rw [hder.deriv]
  grind

end SensitivityOfTheNeutralToCharged
